import Mathlib

/-!
# Surface Shear under a Ripple and Strain Energy of a Cubic Crystal

A linear elastic solid fills the half-space z ≤ 0, and its surface carries a small ripple with normal displacement a cos(qx). Here a is the amplitude, q the wavenumber, x the position along the surface in the direction of the ripple, and z the coordinate along the outward normal. The solid is isotropic with Poisson ratio nu. Its displacement field decays with depth and has the component u along x and w along z:
u = (a(1 − 2nu)/(2(1 − nu)) + a q z/(2(1 − nu))) exp(qz) sin(qx),
w = (a − a q z/(2(1 − nu))) exp(qz) cos(qx).

For a cubic crystal, e1, e2 and e3 are the normal strains along the cubic axes, tr is their sum (the dilatation), and k11 and k12 are the elastic constants C₁₁ and C₁₂.
-/

open Real

namespace SurfaceShearUnderARippleAnd

/-- At the surface z = 0, the z-derivative of the displacement u equals minus the x-derivative of the displacement w. The shear strain of the given field therefore vanishes there. -/
theorem shear_strain_zero_at_rippled_surface (a q nu x : ℝ) (ha : 0 < a) (hq : 0 < q) (hnu : 0 < nu) (hne : 2 * (1 - nu) ≠ 0) :
    deriv (fun z ↦ (a * (1 - 2 * nu) / (2 * (1 - nu)) - (-a) / (2 * (1 - nu)) * q * z) * exp (q * z) * sin (q * x)) 0 = -deriv (fun x ↦ (a + (-a) / (2 * (1 - nu)) * q * 0) * exp (q * 0) * cos (q * x)) x := by
  have hder1 : HasDerivAt (fun z ↦ (a * (1 - 2 * nu) / (2 * (1 - nu)) - (-a) / (2 * (1 - nu)) * q * z) * exp (q * z) * sin (q * x)) _ 0 :=
    ((((hasDerivAt_id' _).const_mul ((-a) / (2 * (1 - nu)) * q)).const_sub (a * (1 - 2 * nu) / (2 * (1 - nu)))).fun_mul ((hasDerivAt_id' _).const_mul q).exp).mul_const (sin (q * x))
  have hder2 : HasDerivAt (fun x ↦ (a + (-a) / (2 * (1 - nu)) * q * 0) * exp (q * 0) * cos (q * x)) _ x :=
    ((hasDerivAt_id' _).const_mul q).cos.const_mul ((a + (-a) / (2 * (1 - nu)) * q * 0) * exp (q * 0))
  rw [hder1.deriv, hder2.deriv]
  grind

/-- The energy density of the normal strains in a cubic crystal is the sum of a term in the squared dilatation and a term in the squared deviations of the normal strains from their mean. -/
theorem cubic_normal_strain_energy_eq_dilatation_add_deviatoric (e1 e2 e3 k11 k12 tr : ℝ) (etr : tr = e1 + e2 + e3) :
    k11 * (e1 ^ 2 + e2 ^ 2 + e3 ^ 2) / 2 + k12 * (e1 * e2 + e2 * e3 + e3 * e1) = (k11 + 2 * k12) / 6 * tr ^ 2 + (k11 - k12) / 2 * ((e1 - tr / 3) ^ 2 + (e2 - tr / 3) ^ 2 + (e3 - tr / 3) ^ 2) := by
  subst etr
  ring

end SurfaceShearUnderARippleAnd
